import Mathlib

/-!
# Converting residual Cu₆Sn₅ into Cu₃Sn between two copper layers

In a flat, symmetric stack Cu | Cu₃Sn | Cu₆Sn₅ | Cu₃Sn | Cu, copper diffuses through the Cu₃Sn and converts the middle layer by Cu₆Sn₅ + 9 Cu → 5 Cu₃Sn. Temperature, pressure and compositions are fixed, only copper moves, it does not run out, and the Cu₃Sn boundaries are in local equilibrium.

The molar copper flux through a Cu₃Sn layer of thickness x is P/x, with P a constant transport coefficient. This gives the growth law dx/dt = 5VP/(9x), where t is the annealing time. The initial thickness of each Cu₃Sn layer is x0, and y0 is half the initial thickness of the Cu₆Sn₅ layer. V and W are the molar volumes per formula unit of Cu₃Sn and Cu₆Sn₅, respectively. By tin conservation, each Cu₃Sn layer ends at thickness x_f = x0 + 5·V·y0/W. All these quantities are positive.
-/

open Real

namespace ConvertingResidualCuSnIntoCu

/-- For t > 0, the Cu₃Sn thickness x(t) = √(x0² + 10VPt/9) satisfies the growth law dx/dt = 5VP/(9x). -/
theorem sqrt_thickness_satisfies_growth_law (x0 V P t : ℝ) (hx0 : 0 < x0) (hV : 0 < V) (hP : 0 < P) (ht : 0 < t) :
    deriv (fun t ↦ √(x0 ^ 2 + 10 * V * P * t / 9)) t = 5 * V * P / (9 * √(x0 ^ 2 + 10 * V * P * t / 9)) := by
  have hder : HasDerivAt (fun t ↦ √(x0 ^ 2 + 10 * V * P * t / 9)) _ t :=
    ((((hasDerivAt_id' _).const_mul (10 * V * P)).div_const 9).const_add (x0 ^ 2)).sqrt (by positivity)
  rw [hder.deriv]
  ring

/-- Per side and unit area, the 3(x_f − x0)/V moles of copper in the new Cu₃Sn equal the 6·y0/W moles initially in the Cu₆Sn₅ plus the 9·y0/W moles that the reaction requires from the copper layer. -/
theorem copper_in_new_cu3sn_eq_initial_plus_supplied (x0 y0 V W : ℝ) (hx0 : 0 < x0) (hy0 : 0 < y0) (hV : 0 < V) (hW : 0 < W) :
    3 * (x0 + 5 * V * y0 / W - x0) / V = 6 * y0 / W + 9 * y0 / W := by
  field_simp
  ring

/-- The copper demand per side and unit area, 9·y0/W, divided by the flux through a Cu₃Sn layer of the mean thickness (x0 + x_f)/2, equals the expression 9(x_f² − x0²)/(10VP) for the conversion time. -/
theorem conversion_time_eq_copper_demand_over_flux_at_mean_thickness (x0 y0 V W P : ℝ) (hx0 : 0 < x0) (hy0 : 0 < y0) (hV : 0 < V) (hW : 0 < W) (hP : 0 < P) :
    9 * y0 * (2 * x0 + 5 * V * y0 / W) / (2 * W * P) = 9 * ((x0 + 5 * V * y0 / W) ^ 2 - x0 ^ 2) / (10 * V * P) := by
  field_simp
  ring

end ConvertingResidualCuSnIntoCu
